import Mathlib

/-!
# Probability of a metal oxide on bare silicon in a two-site model

A model oxide MO on silicon is in equilibrium with ideal O₂ gas at pressure p and temperature T. One site holds 2N metal atoms, another N silicon atoms. Each site is either unoxidized or wholly oxidized, taking up N molecules of O₂. M, MO, Si and SiO₂ are pure condensed phases; other compounds and surface, interface and strain energies are excluded.

The positive numbers wM and wS are the Boltzmann weights of the oxidized metal site and the oxidized silicon site, each relative to the unoxidized site. Each equals exp(−N(g − RT ln(p/p₀))/(RT)), where g is the respective oxide's standard Gibbs energy of formation per mole of O₂, p₀ the standard pressure and R the gas constant. The four states (M, Si), (MO, Si), (M, SiO₂) and (MO, SiO₂) have the weights 1, wM, wS and wM·wS. The target state is (MO, Si), oxide on bare silicon.
-/

open Real

namespace ProbabilityOfAMetalOxideOn

/-- The weights of the four states sum to (1 + wM)(1 + wS), with one factor for the metal site and one for the silicon site. -/
theorem sum_of_four_state_weights_factorizes (wM wS : ℝ) (hwM : 0 < wM) (hwS : 0 < wS) :
    1 + wM + wS + wM * wS = (1 + wM) * (1 + wS) := by
  ring

/-- The probability of oxide on bare silicon, its weight wM divided by the sum of the four weights, equals 1/((1 + 1/wM)(1 + wS)). -/
theorem probability_of_oxide_on_bare_silicon (wM wS : ℝ) (hwM : 0 < wM) (hwS : 0 < wS) :
    wM / (1 + wM + wS + wM * wS) = 1 / ((1 + 1 / wM) * (1 + wS)) := by
  field_simp
  ring

end ProbabilityOfAMetalOxideOn
